import Mathlib

/-!
# Correlation factor and activation energy of a solute diffusing by vacancy exchange

A dilute solute in an fcc metal diffuses by exchanging places with neighbouring vacancies. After an exchange, the vacancy exchanges back at rate w or escapes at effective rate 2u. The next solute jump is reversed after a back-exchange and random in direction after an escape, so the mean cosine between successive jumps is −w/(w + 2u).

The variable x is 1/(kT), and m is the solute's migration enthalpy minus that of a host atom. The constant s0 is u divided by the host exchange rate. Solute and host exchange rates have equal prefactors, so the solute's correlation factor is f = s0/(s0 + exp(−m x)).

The solute–vacancy binding energy is b0, positive for attraction. The solute's interaction energy with the vacancy is −b0 at the neighbour site and −(b0 − m) at the saddle point, where the vacancy is represented by two half-vacancies.
-/

open Real

namespace CorrelationFactorAndActivationEnergyOf

/-- For a mean cosine ⟨cos θ⟩ = −w/(w + 2u) between successive solute jumps, the correlation factor (1 + ⟨cos θ⟩)/(1 − ⟨cos θ⟩) equals u/(w + u). -/
theorem correlation_factor_from_mean_cosine (w u : ℝ) (hw : 0 < w) (hu : 0 < u) :
    (1 - w / (w + 2 * u)) / (1 + w / (w + 2 * u)) = u / (w + u) := by
  field_simp
  ring

/-- The derivative of ln f with respect to 1/(kT) is m (1 − f), the migration enthalpy difference times one minus the correlation factor. -/
theorem deriv_log_correlation_factor (x s0 m : ℝ) (hx : 0 < x) (hs0 : 0 < s0) :
    deriv (fun x ↦ log (s0 / (s0 + exp ((-m) * x)))) x = m * (1 - s0 / (s0 + exp ((-m) * x))) := by
  have hder : HasDerivAt (fun x ↦ log (s0 / (s0 + exp ((-m) * x)))) _ x :=
    ((hasDerivAt_const _ s0).fun_div (((hasDerivAt_id' _).const_mul (-m)).exp.const_add s0) (by positivity)).log (by positivity)
  rw [hder.deriv]
  field_simp
  ring

/-- The negative slope of b0 x − m x + ln f, which is the logarithm of the solute-to-host diffusion coefficient ratio up to a constant, is a weighted mean of two interaction energies. The saddle-point energy −(b0 − m) has weight f, and the neighbour-site energy −b0 has weight 1 − f. -/
theorem activation_energy_difference_eq_weighted_mean (x s0 b0 m : ℝ) (hx : 0 < x) (hs0 : 0 < s0) (hb0 : 0 < b0) :
    -deriv (fun x ↦ b0 * x - m * x + log (s0 / (s0 + exp ((-m) * x)))) x = (-(b0 - m)) * s0 / (s0 + exp ((-m) * x)) - b0 * (1 - s0 / (s0 + exp ((-m) * x))) := by
  have hder : HasDerivAt (fun x ↦ b0 * x - m * x + log (s0 / (s0 + exp ((-m) * x)))) _ x :=
    (((hasDerivAt_id' _).const_mul b0).fun_sub ((hasDerivAt_id' _).const_mul m)).fun_add (((hasDerivAt_const _ s0).fun_div (((hasDerivAt_id' _).const_mul (-m)).exp.const_add s0) (by positivity)).log (by positivity))
  rw [hder.deriv]
  field_simp
  ring

end CorrelationFactorAndActivationEnergyOf
